import Mathlib

/-!
# Ozone diffusion and decay in a water film on silicon

A flat film of acidic ozonated water of thickness L lies on silicon. Ozone diffuses through it with constant diffusion coefficient D and decays by a first-order reaction with rate constant k. The state is steady, and the water does not flow across the film. The coordinate x runs from the silicon at x = 0 to the outer face at x = L, where the ozone concentration is held at C. The length √(D/k) is the decay length.

The silicon is either a perfect absorber, with zero ozone concentration at its surface, or it consumes ozone at the rate q times the surface concentration, per area. For the perfect absorber, Jin is the flux entering at the outer face and Jw the flux into the silicon, both positive towards the silicon. With p = L·√(k/D), p/sinh p is Jw relative to the flux without decay.
-/

open Real

namespace OzoneDiffusionAndDecayInA

/-- The concentration profile for a perfectly absorbing silicon surface is zero at the silicon. -/
theorem absorber_profile_zero_at_silicon (D k C L : ℝ) (hD : 0 < D) (hk : 0 < k) (hC : 0 < C) (hL : 0 < L) :
    C * sinh (0 / √(D / k)) / sinh (L / √(D / k)) = 0 := by
  norm_num

/-- The concentration profile for a perfectly absorbing silicon surface takes the value C at the outer face. -/
theorem absorber_profile_at_outer_face (D k C L : ℝ) (hD : 0 < D) (hk : 0 < k) (hC : 0 < C) (hL : 0 < L) :
    C * sinh (L / √(D / k)) / sinh (L / √(D / k)) = C := by
  field_simp

/-- For the concentration profile with a surface reaction of finite rate, the diffusive flux into the silicon equals q times the ozone concentration at its surface. -/
theorem reactive_profile_flux_balance_at_silicon (D k C L q : ℝ) (hD : 0 < D) (hk : 0 < k) (hC : 0 < C) (hL : 0 < L) (hq : 0 < q) :
    D * deriv (fun x ↦ C * (cosh (x / √(D / k)) + q * √(D / k) / D * sinh (x / √(D / k))) / (cosh (L / √(D / k)) + q * √(D / k) / D * sinh (L / √(D / k)))) 0 = q * (C * (cosh (0 / √(D / k)) + q * √(D / k) / D * sinh (0 / √(D / k))) / (cosh (L / √(D / k)) + q * √(D / k) / D * sinh (L / √(D / k)))) := by
  have hder : HasDerivAt (fun x ↦ C * (cosh (x / √(D / k)) + q * √(D / k) / D * sinh (x / √(D / k))) / (cosh (L / √(D / k)) + q * √(D / k) / D * sinh (L / √(D / k)))) _ 0 :=
    ((((hasDerivAt_id' _).div_const (√(D / k))).cosh.fun_add (((hasDerivAt_id' _).div_const (√(D / k))).sinh.const_mul (q * √(D / k) / D))).const_mul C).div_const (cosh (L / √(D / k)) + q * √(D / k) / D * sinh (L / √(D / k)))
  rw [hder.deriv]
  simp only [Real.sinh_eq, Real.cosh_eq, Real.tanh_eq_sinh_div_cosh]
  field_simp
  ring

/-- The concentration profile with a surface reaction of finite rate takes the value C at the outer face. -/
theorem reactive_profile_at_outer_face (D k C L q : ℝ) (hD : 0 < D) (hk : 0 < k) (hC : 0 < C) (hL : 0 < L) (hq : 0 < q) :
    C * (cosh (L / √(D / k)) + q * √(D / k) / D * sinh (L / √(D / k))) / (cosh (L / √(D / k)) + q * √(D / k) / D * sinh (L / √(D / k))) = C := by
  field_simp

/-- For positive p, the derivative of the relative flux p/sinh p with respect to p is (sinh p − p cosh p)/sinh² p. -/
theorem deriv_relative_wafer_flux (p : ℝ) (hp : 0 < p) :
    deriv (fun p ↦ p / sinh p) p = (sinh p - p * cosh p) / (sinh p) ^ 2 := by
  have hder : HasDerivAt (fun p ↦ p / sinh p) _ p :=
    (hasDerivAt_id' _).fun_div (hasDerivAt_id' _).sinh (by positivity)
  rw [hder.deriv]
  ring

/-- For positive p, the derivative of sinh p − p cosh p with respect to p is −p sinh p. -/
theorem deriv_sinh_sub_mul_cosh (p : ℝ) (hp : 0 < p) :
    deriv (fun p ↦ sinh p - p * cosh p) p = (-p) * sinh p := by
  have hder : HasDerivAt (fun p ↦ sinh p - p * cosh p) _ p :=
    (hasDerivAt_id' _).sinh.fun_sub ((hasDerivAt_id' _).fun_mul (hasDerivAt_id' _).cosh)
  rw [hder.deriv]
  ring

/-- With the given expressions for the two fluxes at a perfectly absorbing silicon surface, the ratio of the flux into the silicon to the flux entering the film is 1/cosh(L·√(k/D)). -/
theorem wafer_flux_div_entry_flux (D k C L Jin Jw : ℝ) (hD : 0 < D) (hk : 0 < k) (hC : 0 < C) (hL : 0 < L)
    (eJin : Jin = C * √(k * D) * cosh (L * √(k / D)) / sinh (L * √(k / D)))
    (eJw : Jw = C * √(k * D) / sinh (L * √(k / D))) :
    Jw / Jin = 1 / cosh (L * √(k / D)) := by
  subst eJw eJin
  field_simp

end OzoneDiffusionAndDecayInA
